import Mathlib

/-!
# Elastic energy and the stress bound for coalescing copper islands

Square copper islands of unstrained side Lx, initially stress-free, slide on a liner and close their gaps by stretching. Each is a linear elastic cubic crystal with stiffnesses a11, a12, a44 (C₁₁, C₁₂, C₄₄), strain ep along both in-plane directions and strain ez along the film normal; efree is ez for a traction-free top. For (111) texture, dia and offd are the diagonal and off-diagonal tensor strains in the cube axes. Ax = a11 + 2·a12; Gx is a44 for (111) and (a11 − a12)/2 for (100) texture. The biaxial modulus is Mx = 6·Ax·Gx/(Ax + 4·Gx). Closure replaces two side faces (free energy gs per area each) by one grain boundary (gb per area), both energies being independent of strain and orientation. Since the free energy cannot rise, the tensile stress is bounded by smax = √(2·Mx·(2·gs − gb)/Lx) for 2·gs > gb.
-/

open Real

namespace ElasticEnergyAndTheStressBound

/-- For (111) texture, with diagonal strains (2·ep + ez)/3 and off-diagonal strains (ez − ep)/3, the cubic elastic energy per volume equals (a11 + 2·a12)·(2·ep + ez)²/6 + 2·a44·(ez − ep)²/3. -/
theorem elastic_energy_density_111_texture (a11 a12 a44 ep ez dia offd : ℝ) (ha11 : 0 < a11) (ha12 : 0 < a12) (ha44 : 0 < a44)
    (hep : 0 < ep) (edia : dia = (2 * ep + ez) / 3) (eoffd : offd = (ez - ep) / 3) :
    3 * a11 * dia ^ 2 / 2 + 3 * a12 * dia ^ 2 + 6 * a44 * offd ^ 2 = (a11 + 2 * a12) * (2 * ep + ez) ^ 2 / 6 + 2 * a44 * (ez - ep) ^ 2 / 3 := by
  subst eoffd edia
  ring

/-- For (100) texture, with diagonal strains ep, ep and ez, the cubic elastic energy per volume takes the same form as for (111) texture, with (a11 − a12)/2 in place of a44. -/
theorem elastic_energy_density_100_texture (a11 a12 ep ez : ℝ) (ha11 : 0 < a11) (ha12 : 0 < a12) (hep : 0 < ep) :
    a11 * (2 * ep ^ 2 + ez ^ 2) / 2 + a12 * (ep ^ 2 + 2 * ep * ez) = (a11 + 2 * a12) * (2 * ep + ez) ^ 2 / 6 + 2 * ((a11 - a12) / 2) * (ez - ep) ^ 2 / 3 := by
  ring

/-- At fixed in-plane strain ep, the derivative of the elastic energy per volume with respect to ez vanishes at efree = −2·ep·(Ax − 2·Gx)/(Ax + 4·Gx). This is the condition for a traction-free top. -/
theorem energy_density_stationary_at_free_normal_strain (ep Ax Gx efree : ℝ) (hep : 0 < ep) (hAx : 0 < Ax) (hGx : 0 < Gx)
    (eefree : efree = (-2) * ep * (Ax - 2 * Gx) / (Ax + 4 * Gx)) :
    deriv (fun ez ↦ Ax * (2 * ep + ez) ^ 2 / 6 + 2 * Gx * (ez - ep) ^ 2 / 3) efree + ep = ep := by
  subst eefree
  have hder : HasDerivAt (fun ez ↦ Ax * (2 * ep + ez) ^ 2 / 6 + 2 * Gx * (ez - ep) ^ 2 / 3) _ ((-2) * ep * (Ax - 2 * Gx) / (Ax + 4 * Gx)) :=
    (((((hasDerivAt_id' _).const_add (2 * ep)).fun_pow 2).const_mul Ax).div_const 6).fun_add (((((hasDerivAt_id' _).sub_const ep).fun_pow 2).const_mul (2 * Gx)).div_const 3)
  rw [hder.deriv]
  field_simp
  ring

/-- At the normal strain efree, the elastic energy per volume equals the biaxial modulus 6·Ax·Gx/(Ax + 4·Gx) times ep². -/
theorem energy_density_eq_biaxial_modulus_mul_strain_sq (ep Ax Gx efree : ℝ) (hep : 0 < ep) (hAx : 0 < Ax) (hGx : 0 < Gx)
    (eefree : efree = (-2) * ep * (Ax - 2 * Gx) / (Ax + 4 * Gx)) :
    Ax * (2 * ep + efree) ^ 2 / 6 + 2 * Gx * (efree - ep) ^ 2 / 3 = 6 * Ax * Gx / (Ax + 4 * Gx) * ep ^ 2 := by
  subst eefree
  field_simp
  ring

/-- The reciprocal of the biaxial modulus is the sum of the shear term 1/(6·Gx) and the bulk term 2/(3·Ax). -/
theorem inverse_biaxial_modulus_eq_shear_plus_bulk_term (Ax Gx : ℝ) (hAx : 0 < Ax) (hGx : 0 < Gx) :
    (Ax + 4 * Gx) / (6 * Ax * Gx) = 1 / (6 * Gx) + 2 / (3 * Ax) := by
  field_simp
  ring

/-- At fixed Mx, Lx and gb, and where the stress bound smax is nonzero, its logarithmic derivative with respect to the side-face energy, (gs/smax)·∂smax/∂gs, equals gs/(2·gs − gb). -/
theorem stress_bound_log_derivative_wrt_surface_energy (Mx Lx gs gb smax : ℝ) (hMx : 0 < Mx) (hLx : 0 < Lx) (hgs : 0 < gs) (hgb : 0 < gb)
    (hne : smax ≠ 0) (hne1 : 2 * gs - gb ≠ 0) (esmax : smax = √(2 * Mx * (2 * gs - gb) / Lx)) :
    gs * deriv (fun gs ↦ √(2 * Mx * (2 * gs - gb) / Lx)) gs / smax = gs / (2 * gs - gb) := by
  subst esmax
  have hder : HasDerivAt (fun gs ↦ √(2 * Mx * (2 * gs - gb) / Lx)) _ gs :=
    (((((hasDerivAt_id' _).const_mul 2).sub_const gb).const_mul (2 * Mx)).div_const Lx).sqrt (by positivity)
  rw [hder.deriv]
  grind

end ElasticEnergyAndTheStressBound
